import Mathlib

/-!
# Residual thickness of a plastic pad squeezed under a hard bonded ball

A rigid disc (a bonded ball) of radius a squeezes a thin, incompressible, rigid–perfectly plastic pad of thickness h and yield stress Y. The rim is free; both faces stick, with friction stress k = Y/√3. r is the radial coordinate, z the height above the rigid substrate, V the disc's descent speed, u the mean radial velocity. Imposing the von Mises condition and flow rule on thickness averages gives radial and hoop stress srr = Y − p (tension positive), with p the axial pressure. With F0 = πa²Y and Cc = 2πa³Y/(3√3), Fstar = F0 + Cc/h estimates the limit load; hs estimates the residual thickness under the applied force Fs. A lower-bound stress field uses the length dl = h/(2√3), shear profile φ = min(r/dl, 1, (a−r)/dl) and radial stress −(2k/h)∫ᵣᵃφ dr′; gC is (1/r)·d(rφ)/dr in the rim zone.
-/

open Real

namespace ResidualThicknessOfAPlasticPad

/-- With mean radial velocity u = Vr/(2h), the volume flowing per unit time through the cylindrical surface of area 2πrh equals the volume πr²V that the disc displaces inside radius r per unit time. -/
theorem radial_outflow_equals_displaced_volume (r h V u : ℝ) (hr : 0 < r) (hh : 0 < h) (hV : 0 < V) (eu : u = V * r / (2 * h)) :
    2 * π * r * h * u = π * r ^ 2 * V := by
  subst eu
  field_simp

/-- For the pressure p = Y + 2k(a − r)/h, with radial and hoop stress both equal to srr = Y − p, the thickness-averaged radial force balance h·d(r·srr)/dr − h·srr = 2kr holds. -/
theorem linear_pressure_profile_satisfies_radial_equilibrium (r a h Y k p srr : ℝ) (hr : 0 < r) (ha : 0 < a) (hh : 0 < h) (hY : 0 < Y)
    (ek : k = Y / √3) (ep : p = Y + 2 * k * (a - r) / h) (esrr : srr = Y - p) :
    h * deriv (fun r ↦ r * (Y - (Y + 2 * (Y / √3) * (a - r) / h))) r - h * srr = 2 * k * r := by
  subst esrr ep ek
  have hder : HasDerivAt (fun r ↦ r * (Y - (Y + 2 * (Y / √3) * (a - r) / h))) _ r :=
    (hasDerivAt_id' _).fun_mul ((((((hasDerivAt_id' _).const_sub a).const_mul (2 * (Y / √3))).div_const h).const_add Y).const_sub Y)
  rw [hder.deriv]
  field_simp
  ring

/-- The pressure profile Y + 2k(a − r)/h takes the value Y at the rim r = a. -/
theorem pressure_at_rim_equals_yield_stress (a h Y : ℝ) (ha : 0 < a) (hh : 0 < h) (hY : 0 < Y) :
    Y + 2 * (Y / √3) * (a - a) / h = Y := by
  ring

/-- At the thickness hs = 2πa³Y/(3√3(Fs − πa²Y)), the limit-load estimate F0 + Cc/hs equals the applied force Fs. -/
theorem load_estimate_at_residual_thickness_equals_applied_force (a Y Fs Cc F0 hs : ℝ) (ha : 0 < a) (hY : 0 < Y) (hFs : 0 < Fs)
    (hne : 3 * √3 * (Fs - π * a ^ 2 * Y) ≠ 0) (hne1 : hs ≠ 0)
    (eCc : Cc = 2 * π * a ^ 3 * Y / (3 * √3)) (eF0 : F0 = π * a ^ 2 * Y)
    (ehs : hs = 2 * π * a ^ 3 * Y / (3 * √3 * (Fs - π * a ^ 2 * Y))) :
    F0 + Cc / hs = Fs := by
  subst ehs eF0 eCc
  field_simp
  ring

/-- The trial flow with radial velocity Vr/(2h) and axial velocity −Vz/h is divergence-free: the radial part of the divergence equals minus the axial strain rate. -/
theorem trial_flow_conserves_volume (r z h V : ℝ) (hr : 0 < r) (hz : 0 < z) (hh : 0 < h) (hV : 0 < V) :
    deriv (fun r ↦ r * (V * r / (2 * h))) r / r = -deriv (fun z ↦ (-V) * z / h) z := by
  have hder1 : HasDerivAt (fun r ↦ r * (V * r / (2 * h))) _ r :=
    (hasDerivAt_id' _).fun_mul (((hasDerivAt_id' _).const_mul V).div_const (2 * h))
  have hder2 : HasDerivAt (fun z ↦ (-V) * z / h) _ z :=
    ((hasDerivAt_id' _).const_mul (-V)).div_const h
  rw [hder1.deriv, hder2.deriv]
  field_simp
  ring

/-- The ratio hs/a equals 2/(3√3) divided by (pₘ/Y − 1), where pₘ = Fs/(πa²) is the mean pressure. -/
theorem thickness_to_radius_ratio_in_terms_of_mean_pressure (a Y Fs hs : ℝ) (ha : 0 < a) (hY : 0 < Y) (hFs : 0 < Fs)
    (hne : 3 * √3 * (Fs - π * a ^ 2 * Y) ≠ 0) (hne1 : Fs / (π * a ^ 2 * Y) - 1 ≠ 0)
    (ehs : hs = 2 * π * a ^ 3 * Y / (3 * √3 * (Fs - π * a ^ 2 * Y))) :
    hs / a = 2 / (3 * √3) / (Fs / (π * a ^ 2 * Y) - 1) := by
  subst ehs
  field_simp

/-- On the axis r = 0, the pressure profile Y + 2k(a − r)/h equals three times the mean pressure Fstar/(πa²) minus 2Y. -/
theorem axis_pressure_in_terms_of_mean_pressure (a h Y Cc F0 Fstar : ℝ) (ha : 0 < a) (hh : 0 < h) (hY : 0 < Y)
    (eCc : Cc = 2 * π * a ^ 3 * Y / (3 * √3)) (eF0 : F0 = π * a ^ 2 * Y)
    (eFstar : Fstar = F0 + Cc / h) :
    Y + 2 * (Y / √3) * (a - 0) / h = 3 * Fstar / (π * a ^ 2) - 2 * Y := by
  subst eFstar eF0 eCc
  field_simp
  ring

/-- At fixed force and disc radius, the logarithmic derivative (Y/hs)·∂hs/∂Y of the estimated residual thickness equals Fs/(Fs − F0). -/
theorem log_derivative_of_thickness_with_respect_to_yield_stress (a Y Fs F0 hs : ℝ) (ha : 0 < a) (hY : 0 < Y) (hFs : 0 < Fs)
    (hne : 3 * √3 * (Fs - π * a ^ 2 * Y) ≠ 0) (hne1 : hs ≠ 0) (hne2 : Fs - F0 ≠ 0)
    (eF0 : F0 = π * a ^ 2 * Y)
    (ehs : hs = 2 * π * a ^ 3 * Y / (3 * √3 * (Fs - π * a ^ 2 * Y))) :
    Y * deriv (fun Y ↦ 2 * π * a ^ 3 * Y / (3 * √3 * (Fs - π * a ^ 2 * Y))) Y / hs = Fs / (Fs - F0) := by
  subst ehs eF0
  have hder : HasDerivAt (fun Y ↦ 2 * π * a ^ 3 * Y / (3 * √3 * (Fs - π * a ^ 2 * Y))) _ Y :=
    ((hasDerivAt_id' _).const_mul (2 * π * a ^ 3)).fun_div ((((hasDerivAt_id' _).const_mul (π * a ^ 2)).const_sub Fs).const_mul (3 * √3)) hne
  rw [hder.deriv]
  field_simp
  ring

/-- At fixed yield stress and disc radius, the logarithmic derivative (Fs/hs)·∂hs/∂Fs of the estimated residual thickness equals −Fs/(Fs − F0). -/
theorem log_derivative_of_thickness_with_respect_to_force (a Y Fs F0 hs : ℝ) (ha : 0 < a) (hY : 0 < Y) (hFs : 0 < Fs)
    (hne : 3 * √3 * (Fs - π * a ^ 2 * Y) ≠ 0) (hne1 : hs ≠ 0) (hne2 : Fs - F0 ≠ 0)
    (eF0 : F0 = π * a ^ 2 * Y)
    (ehs : hs = 2 * π * a ^ 3 * Y / (3 * √3 * (Fs - π * a ^ 2 * Y))) :
    Fs * deriv (fun Fs ↦ 2 * π * a ^ 3 * Y / (3 * √3 * (Fs - π * a ^ 2 * Y))) Fs / hs = (-Fs) / (Fs - F0) := by
  subst ehs eF0
  have hder : HasDerivAt (fun Fs ↦ 2 * π * a ^ 3 * Y / (3 * √3 * (Fs - π * a ^ 2 * Y))) _ Fs :=
    (hasDerivAt_const _ (2 * π * a ^ 3 * Y)).fun_div (((hasDerivAt_id' _).sub_const (π * a ^ 2 * Y)).const_mul (3 * √3)) hne
  rw [hder.deriv]
  field_simp
  ring

/-- The expressions for the radial stress of the lower-bound field in the inner zone, −(2k/h)(a − dl − r²/(2·dl)), and in the middle zone, −(2k/h)(a − dl/2 − r), agree at r = dl. -/
theorem lower_bound_radial_stress_matches_at_inner_kink (a h Y dl : ℝ) (ha : 0 < a) (hh : 0 < h) (hY : 0 < Y) (edl : dl = h / (2 * √3)) :
    (-2) * (Y / √3) / h * (a - h / (2 * √3) - dl ^ 2 / (2 * (h / (2 * √3)))) = (-2) * (Y / √3) / h * (a - h / (2 * √3) / 2 - dl) := by
  subst edl
  field_simp
  ring

/-- For the rim-zone shear profile φ = (a − r)/dl, the quantity gC = (1/r)·d(rφ)/dr equals (a − 2r)/(r·dl). -/
theorem shear_profile_divergence_in_rim_zone (r a h dl gC : ℝ) (hr : 0 < r) (ha : 0 < a) (hh : 0 < h) (edl : dl = h / (2 * √3))
    (egC : gC = deriv (fun r ↦ r * ((a - r) / (h / (2 * √3)))) r / r) :
    gC = (a - 2 * r) / (r * dl) := by
  subst egC edl
  have hder : HasDerivAt (fun r ↦ r * ((a - r) / (h / (2 * √3)))) _ r :=
    (hasDerivAt_id' _).fun_mul (((hasDerivAt_id' _).const_sub a).div_const (h / (2 * √3)))
  rw [hder.deriv]
  ring

end ResidualThicknessOfAPlasticPad
